import Mathlib

/-!
# Spike weight, coverage and terrace length of a two-level stepped surface

A surface of parallel columns with spacing aa exposes two levels and scatters kinematically, each column with the same amplitude. The profile consists of a sharp spike and a broad wing. The coverage th is the probability that a column lies on the upper level, and ph is the scattering phase difference across a step. The spike has weight W = 1 − 2·th·(1 − th)·(1 − cos ph).

Upper and lower terraces alternate, with independent, geometrically distributed lengths of means La (upper) and Lb (lower). The probability per column of a step down from the upper level is p₁ = aa/La, and that of a step up from the lower level is p₂ = aa/Lb. Stationarity gives the coverage p₂/(p₁ + p₂). For long terraces the wing is a Lorentzian with half width at half maximum κ₀ = 1/La + 1/Lb. The theorems verify algebraic steps relating these quantities.
-/

open Real

namespace SpikeWeightCoverageAndTerraceLength

/-- For positive step phase and coverage, the spike weight 1 − 2·th·(1 − th)·(1 − cos ph) equals its anti-phase value (1 − 2·th)² plus the term 2·th·(1 − th)·(1 + cos ph). -/
theorem spike_weight_eq_antiphase_term_add_phase_term (ph th : ℝ) (hph : 0 < ph) (hth : 0 < th) :
    (1 - 2 * th) ^ 2 + 2 * th * (1 - th) * (1 + cos ph) = 1 - 2 * th * (1 - th) * (1 - cos ph) := by
  ring

/-- For positive column spacing and mean terrace lengths, the coverage p₂/(p₁ + p₂) formed from the step probabilities p₁ = aa/La and p₂ = aa/Lb equals La/(La + Lb). -/
theorem coverage_eq_upper_terrace_length_fraction (aa La Lb : ℝ) (haa : 0 < aa) (hLa : 0 < La) (hLb : 0 < Lb) :
    aa / Lb / (aa / La + aa / Lb) = La / (La + Lb) := by
  field_simp
  ring

/-- For positive mean terrace lengths, with coverage θ = La/(La + Lb) and long-terrace wing half width κ₀ = 1/La + 1/Lb, the mean upper terrace length La equals 1/((1 − θ)·κ₀), the denominator being assumed nonzero. -/
theorem upper_terrace_length_from_coverage_and_wing_half_width (La Lb : ℝ) (hLa : 0 < La) (hLb : 0 < Lb)
    (hne : (1 - La / (La + Lb)) * (1 / La + 1 / Lb) ≠ 0) :
    1 / ((1 - La / (La + Lb)) * (1 / La + 1 / Lb)) = La := by
  grind

end SpikeWeightCoverageAndTerraceLength
